import Mathlib

/-!
# The g factors of a t₂g⁵ ion in an axial field

A t₂g⁵ ion sits in an axially distorted octahedron. Its single hole has the Hamiltonian λl·s + Δl_z², with effective orbital momentum l = 1, spin s, spin–orbit constant λ > 0 and axial splitting Δ. A magnetic field couples, to first order, through −kk·l + 2s, where kk is the orbital reduction factor. The ground Kramers doublet consists of sin(th)|0,↑⟩ − cos(th)|+1,↓⟩ and its time reverse; th is the mixing angle. In this basis the signed g factors parallel (gpa) and perpendicular (gpe) to the fourfold axis are taken as given:

gpa = −2[(1+kk)cos²(th) − sin²(th)] = −kk − (2+kk)(λ−2Δ)/W,
gpe = 2sin²(th) + 2√2·kk·sin(th)cos(th) = 1 + (2Δ+(4kk−1)λ)/W,

where W = √((λ−2Δ)²+8λ²). The theorems on the cubic limit use the forms containing W, with λ = 1 as the energy unit and Δ = 0.
-/

open Real

namespace TheGFactorsOfAT

/-- At zero axial splitting, the expression for the parallel g factor equals −(2 + 4kk)/3. -/
theorem g_parallel_in_cubic_limit (kk : ℝ) (hkk : 0 < kk) (hne : √((1 - 2 * 0) ^ 2 + 8) ≠ 0) :
    (-kk) - (2 + kk) * (1 - 2 * 0) / √((1 - 2 * 0) ^ 2 + 8) = (-(2 + 4 * kk)) / 3 := by
  ring

/-- At zero axial splitting, the expression for the perpendicular g factor equals (2 + 4kk)/3. -/
theorem g_perpendicular_in_cubic_limit (kk : ℝ) (hkk : 0 < kk) (hne : √((1 - 2 * 0) ^ 2 + 8) ≠ 0) :
    1 + (2 * 0 + 4 * kk - 1) / √((1 - 2 * 0) ^ 2 + 8) = (2 + 4 * kk) / 3 := by
  ring

/-- The difference of the signed g factors, gpe − gpa, factorises as 2cos(th)·[√2·kk·sin(th) + (1 + kk)cos(th)]. -/
theorem g_perpendicular_minus_g_parallel_factorised (th kk gpa gpe : ℝ) (hth : 0 < th) (hkk : 0 < kk)
    (egpa : gpa = (-2) * ((1 + kk) * (cos th) ^ 2 - (sin th) ^ 2))
    (egpe : gpe = 2 * (sin th) ^ 2 + 2 * √2 * kk * sin th * cos th) :
    gpe - gpa = 2 * cos th * (√2 * kk * sin th + (1 + kk) * cos th) := by
  subst egpe egpa
  ring

/-- The sum of the signed g factors, gpe + gpa, factorises as 2[√2·sin(th) − cos(th)]·[√2·sin(th) + (1 + kk)cos(th)]. -/
theorem g_perpendicular_plus_g_parallel_factorised (th kk gpa gpe : ℝ) (hth : 0 < th) (hkk : 0 < kk)
    (egpa : gpa = (-2) * ((1 + kk) * (cos th) ^ 2 - (sin th) ^ 2))
    (egpe : gpe = 2 * (sin th) ^ 2 + 2 * √2 * kk * sin th * cos th) :
    gpe + gpa = 2 * (√2 * sin th - cos th) * (√2 * sin th + (1 + kk) * cos th) := by
  subst egpe egpa
  grind

end TheGFactorsOfAT
